import Mathlib

/-!
# Electric field at floating guard rings in a one-dimensional NiO/Ga₂O₃ diode model

A reverse-biased NiO/Ga₂O₃ diode has n floating guard rings. The model is one-dimensional: x is the distance outward from the anode edge, and w is the depletion width. The depleted Ga₂O₃ has uniform donor density N and permittivity ε, and gs = qN/ε, with q the elementary charge. The built-in voltage is neglected, and the rings have zero width and no net charge. For 0 < x < w, Poisson's equation gives the potential of the neutral region minus that at x as u(x) = gs·(w − x)²/2, and the field magnitude is −du/dx. The symbol p is the fraction of the bias dropped between the anode and a ring, which then lies at x = w·(1 − √(1 − p)). For equal voltage sharing, ring k has p = k/(n + 1).
-/

open Real

namespace ElectricFieldAtFloatingGuardRings

/-- For the parabolic potential u(x) = gs·(w − x)²/2, the field −du/dx equals gs·(w − x). -/
theorem parabolic_potential_gives_linear_field (x w gs : ℝ) (hx : 0 < x) (hw : 0 < w) (hgs : 0 < gs) :
    -deriv (fun x ↦ gs * (w - x) ^ 2 / 2) x = gs * (w - x) := by
  have hder : HasDerivAt (fun x ↦ gs * (w - x) ^ 2 / 2) _ x :=
    ((((hasDerivAt_id' _).const_sub w).fun_pow 2).const_mul gs).div_const 2
  rw [hder.deriv]
  ring

/-- At the ring position x = w·(1 − √(1 − p)), the linear field gs·(w − x) equals its anode-edge value gs·w times √(1 − p). -/
theorem field_at_ring_position (w gs p : ℝ) (hw : 0 < w) (hgs : 0 < gs) (hp : 0 < p) :
    gs * (w - w * (1 - √(1 - p))) = gs * w * √(1 - p) := by
  ring

end ElectricFieldAtFloatingGuardRings
